import Mathlib

/-!
# Central composition gradient from two co-evaporation sources

A copper and a nickel point source lie in a horizontal plane, a distance s apart. The substrate is a parallel plane at height h above them. Each source emits by the cosine law, atoms fly straight without collisions, and each element's condensation coefficient is the same everywhere on the substrate. A (copper) and B (nickel) are the emission rates into the upper half-space, in atoms per unit time, times the condensation coefficients.

The substrate coordinates x and y have their origin above the midpoint between the sources; x runs parallel to the line from copper to nickel, y perpendicular to it. The copper source is at x = −s/2, the nickel source at x = +s/2. The copper atomic fraction of the deposit at the origin is called cm or c. For comparison, some theorems treat a mistaken placement at x = −s and x = +s, which makes the sources 2s apart.
-/

open Real

namespace CentralCompositionGradientFromTwoCo

/-- At every point of the line x = 0, the copper fraction given by the two fluxes is A/(A + B). -/
theorem copper_fraction_constant_on_midline (y h s A B cm : ℝ) (hh : 0 < h) (hs : 0 < s) (hA : 0 < A) (hB : 0 < B)
    (hne : A * h ^ 2 / (π * (h ^ 2 + (0 + s / 2) ^ 2 + y ^ 2) ^ 2) + B * h ^ 2 / (π * (h ^ 2 + (0 - s / 2) ^ 2 + y ^ 2) ^ 2) ≠ 0)
    (hne1 : π * (h ^ 2 + (0 + s / 2) ^ 2 + y ^ 2) ^ 2 ≠ 0)
    (hne2 : π * (h ^ 2 + (0 - s / 2) ^ 2 + y ^ 2) ^ 2 ≠ 0) (ecm : cm = A / (A + B)) :
    A * h ^ 2 / (π * (h ^ 2 + (0 + s / 2) ^ 2 + y ^ 2) ^ 2) / (A * h ^ 2 / (π * (h ^ 2 + (0 + s / 2) ^ 2 + y ^ 2) ^ 2) + B * h ^ 2 / (π * (h ^ 2 + (0 - s / 2) ^ 2 + y ^ 2) ^ 2)) = cm := by
  subst ecm
  field_simp
  ring

/-- Along y = 0, the derivative of the copper fraction with respect to x at the origin is −4·cm·(1 − cm)·s/(h² + s²/4). -/
theorem central_composition_gradient (h s A B cm : ℝ) (hh : 0 < h) (hs : 0 < s) (hA : 0 < A) (hB : 0 < B)
    (hne : A * h ^ 2 / (π * (h ^ 2 + (0 + s / 2) ^ 2 + 0 ^ 2) ^ 2) + B * h ^ 2 / (π * (h ^ 2 + (0 - s / 2) ^ 2 + 0 ^ 2) ^ 2) ≠ 0)
    (hne1 : π * (h ^ 2 + (0 + s / 2) ^ 2 + 0 ^ 2) ^ 2 ≠ 0)
    (hne2 : π * (h ^ 2 + (0 - s / 2) ^ 2 + 0 ^ 2) ^ 2 ≠ 0) (ecm : cm = A / (A + B)) :
    deriv (fun x ↦ A * h ^ 2 / (π * (h ^ 2 + (x + s / 2) ^ 2 + 0 ^ 2) ^ 2) / (A * h ^ 2 / (π * (h ^ 2 + (x + s / 2) ^ 2 + 0 ^ 2) ^ 2) + B * h ^ 2 / (π * (h ^ 2 + (x - s / 2) ^ 2 + 0 ^ 2) ^ 2))) 0 = (-4) * cm * (1 - cm) * s / (h ^ 2 + s ^ 2 / 4) := by
  subst ecm
  have hder : HasDerivAt (fun x ↦ A * h ^ 2 / (π * (h ^ 2 + (x + s / 2) ^ 2 + 0 ^ 2) ^ 2) / (A * h ^ 2 / (π * (h ^ 2 + (x + s / 2) ^ 2 + 0 ^ 2) ^ 2) + B * h ^ 2 / (π * (h ^ 2 + (x - s / 2) ^ 2 + 0 ^ 2) ^ 2))) _ 0 :=
    ((hasDerivAt_const _ (A * h ^ 2)).fun_div (((((((hasDerivAt_id' _).add_const (s / 2)).fun_pow 2).const_add (h ^ 2)).add_const (0 ^ 2)).fun_pow 2).const_mul π) (by positivity)).fun_div (((hasDerivAt_const _ (A * h ^ 2)).fun_div (((((((hasDerivAt_id' _).add_const (s / 2)).fun_pow 2).const_add (h ^ 2)).add_const (0 ^ 2)).fun_pow 2).const_mul π) (by positivity)).fun_add ((hasDerivAt_const _ (B * h ^ 2)).fun_div (((((((hasDerivAt_id' _).sub_const (s / 2)).fun_pow 2).const_add (h ^ 2)).add_const (0 ^ 2)).fun_pow 2).const_mul π) (by positivity))) (by positivity)
  rw [hder.deriv]
  field_simp
  ring

/-- With the copper source at x = −s and the nickel source at x = +s, the derivative of the copper fraction with respect to x at the origin is −8·cm·(1 − cm)·s/(h² + s²). -/
theorem central_gradient_for_sources_misplaced_at_full_offset (h s A B cm : ℝ) (hh : 0 < h) (hs : 0 < s) (hA : 0 < A) (hB : 0 < B)
    (hne : A * h ^ 2 / (π * (h ^ 2 + (0 + s) ^ 2) ^ 2) + B * h ^ 2 / (π * (h ^ 2 + (0 - s) ^ 2) ^ 2) ≠ 0)
    (hne1 : π * (h ^ 2 + (0 + s) ^ 2) ^ 2 ≠ 0) (hne2 : π * (h ^ 2 + (0 - s) ^ 2) ^ 2 ≠ 0)
    (ecm : cm = A / (A + B)) :
    deriv (fun x ↦ A * h ^ 2 / (π * (h ^ 2 + (x + s) ^ 2) ^ 2) / (A * h ^ 2 / (π * (h ^ 2 + (x + s) ^ 2) ^ 2) + B * h ^ 2 / (π * (h ^ 2 + (x - s) ^ 2) ^ 2))) 0 = (-8) * cm * (1 - cm) * s / (h ^ 2 + s ^ 2) := by
  subst ecm
  have hder : HasDerivAt (fun x ↦ A * h ^ 2 / (π * (h ^ 2 + (x + s) ^ 2) ^ 2) / (A * h ^ 2 / (π * (h ^ 2 + (x + s) ^ 2) ^ 2) + B * h ^ 2 / (π * (h ^ 2 + (x - s) ^ 2) ^ 2))) _ 0 :=
    ((hasDerivAt_const _ (A * h ^ 2)).fun_div ((((((hasDerivAt_id' _).add_const s).fun_pow 2).const_add (h ^ 2)).fun_pow 2).const_mul π) (by positivity)).fun_div (((hasDerivAt_const _ (A * h ^ 2)).fun_div ((((((hasDerivAt_id' _).add_const s).fun_pow 2).const_add (h ^ 2)).fun_pow 2).const_mul π) (by positivity)).fun_add ((hasDerivAt_const _ (B * h ^ 2)).fun_div ((((((hasDerivAt_id' _).sub_const s).fun_pow 2).const_add (h ^ 2)).fun_pow 2).const_mul π) (by positivity))) (by positivity)
  rw [hder.deriv]
  field_simp
  ring

/-- Placing the sources at x = ∓s instead of x = ∓s/2 changes the magnitude of the central gradient by the relative amount (2h² − s²)/(2(h² + s²)). -/
theorem relative_gradient_error_of_misplaced_sources (h s : ℝ) (hh : 0 < h) (hs : 0 < s) :
    8 * s / (h ^ 2 + s ^ 2) / (4 * s / (h ^ 2 + s ^ 2 / 4)) - 1 = (2 * h ^ 2 - s ^ 2) / (2 * (h ^ 2 + s ^ 2)) := by
  field_simp
  ring

/-- For a source spacing s = 2h, the formula for the magnitude of the central gradient gives 4c(1 − c)/h. -/
theorem central_gradient_magnitude_at_spacing_two_h (h c : ℝ) (hh : 0 < h) (hc : 0 < c) :
    4 * c * (1 - c) * (2 * h) / (h ^ 2 + (2 * h) ^ 2 / 4) = 4 * c * (1 - c) / h := by
  field_simp
  ring

/-- For s = h, the gradient formula of the mistaken placement at x = ∓s gives the magnitude 4c(1 − c)/h. -/
theorem misplaced_source_gradient_magnitude_at_s_eq_h (h c : ℝ) (hh : 0 < h) (hc : 0 < c) :
    8 * c * (1 - c) * h / (h ^ 2 + h ^ 2) = 4 * c * (1 - c) / h := by
  field_simp
  ring

end CentralCompositionGradientFromTwoCo
